import Mathlib

/-!
# Streamline-stabilised linear elements for electron drift and diffusion across a base

Electrons cross a graded silicon-germanium base of width W by steady one-dimensional drift and diffusion, without sources, at constant drift velocity vs > 0 and constant physical diffusivity Ds. Linear finite elements of length hs with streamline parameter τ replace Ds by the stabilised diffusivity Ds + τ·vs². An element with density na at its left (upstream) node and nb at its right node carries the particle flux

vs·(na + nb)/2 − (Ds + τ·vs²)·(nb − na)/hs.

The stabilised Péclet number ps is defined so that the stabilised diffusivity equals vs·hs/(2·ps). On the two-element mesh, hs = W/2 and densities are in units of the emitter density: 1 at the emitter, 0 at the collector, and (1 + ps)/2 is inserted at the midpoint. The discrete transit time is the integral of the piecewise linear density divided by the flux. All variables are positive.
-/

open Real

namespace StreamlineStabilisedLinearElementsForElectron

/-- On the two-element mesh, the element on the emitter side, with nodal densities 1 and (1 + ps)/2, carries the flux vs·(1 + ps)²/(4·ps). -/
theorem emitter_side_element_flux (hs vs ps : ℝ) (hhs : 0 < hs) (hvs : 0 < vs) (hps : 0 < ps) :
    vs * (1 + (1 + ps) / 2) / 2 - vs * hs / (2 * ps) * ((1 + ps) / 2 - 1) / hs = vs * (1 + ps) ^ 2 / (4 * ps) := by
  field_simp
  ring

/-- On the two-element mesh, the element on the collector side, with nodal densities (1 + ps)/2 and 0, carries the flux vs·(1 + ps)²/(4·ps). -/
theorem collector_side_element_flux (hs vs ps : ℝ) (hhs : 0 < hs) (hvs : 0 < vs) (hps : 0 < ps) :
    vs * ((1 + ps) / 2) / 2 + vs * hs / (2 * ps) * ((1 + ps) / 2) / hs = vs * (1 + ps) ^ 2 / (4 * ps) := by
  field_simp
  ring

/-- For τ = hs/(2·vs), the element flux equals the drift flux vs·na at the upstream density plus the diffusion flux −Ds·(nb − na)/hs with the physical diffusivity Ds. -/
theorem full_upwinding_flux_uses_upstream_density (hs Ds vs na nb : ℝ) (hhs : 0 < hs) (hDs : 0 < Ds) (hvs : 0 < vs) (hna : 0 < na)
    (hnb : 0 < nb) :
    vs * (na + nb) / 2 - (Ds + hs / (2 * vs) * vs ^ 2) * (nb - na) / hs = vs * na - Ds * (nb - na) / hs := by
  field_simp
  ring

/-- On the two-element mesh, the integral of the piecewise linear density, (1/2)·(1/2 + (1 + ps)/2) in units of W, divided by the flux, (1 + ps)²/(4·ps) in units of vs, gives the discrete transit time ps·(2 + ps)/(1 + ps)² in units of W/vs. -/
theorem two_element_transit_time (ps : ℝ) (hps : 0 < ps) :
    1 / 2 * (1 / 2 + (1 + ps) / 2) / ((1 + ps) ^ 2 / (4 * ps)) = ps * (2 + ps) / (1 + ps) ^ 2 := by
  field_simp
  ring

end StreamlineStabilisedLinearElementsForElectron
